import Mathlib

/-!
# Linear and cubic stiffness of a doubly clamped nanotube

A nanotube is modelled as an initially stress-free elastic rod with clamped, immovable ends, length L, Young modulus Y, cross-sectional area A and second moment of area J. Its deflection is w = Xφ(x), its axial displacement u, and its stretching energy (YA/2)∫(u′ + w′²/2)² dx. Primes denote d/dx; integrals run from 0 to L.

In the two-coordinate model, φ = (1 − cos(2πx/L))/2 and u = b sin(4πx/L), so X is the midpoint deflection and b the axial amplitude. The stretching energy becomes Uₛ = (YAL/2)[(π²X²/(4L²))² + (4πb/L − π²X²/(4L²))²/2]. With b relaxed, the transverse load per unit length −p0 cos(2πx/L) holds this shape in equilibrium, and the force conjugate to X is p0·L/4.

For a general clamped shape φ, relaxing u gives the uniform strain X²S/(2L), where S = ∫φ′² dx. These expressions are taken as premises; L, Y, A, J, X, b and S are positive.
-/

open Real

namespace LinearAndCubicStiffnessOfA

/-- At fixed midpoint deflection X, the derivative of the stretching energy Uₛ with respect to the axial amplitude b is (8π²YA/L)(b − πX²/(16L)). -/
theorem stretching_energy_deriv_axial_amplitude (L X b Y A : ℝ) (hL : 0 < L) (hX : 0 < X) (hb : 0 < b) (hY : 0 < Y) (hA : 0 < A) :
    deriv (fun b ↦ Y * A * L / 2 * ((π ^ 2 * X ^ 2 / (4 * L ^ 2)) ^ 2 + (4 * π * b / L - π ^ 2 * X ^ 2 / (4 * L ^ 2)) ^ 2 / 2)) b = 8 * π ^ 2 * Y * A / L * (b - π * X ^ 2 / (16 * L)) := by
  have hder : HasDerivAt (fun b ↦ Y * A * L / 2 * ((π ^ 2 * X ^ 2 / (4 * L ^ 2)) ^ 2 + (4 * π * b / L - π ^ 2 * X ^ 2 / (4 * L ^ 2)) ^ 2 / 2)) _ b :=
    (((((((hasDerivAt_id' _).const_mul (4 * π)).div_const L).sub_const (π ^ 2 * X ^ 2 / (4 * L ^ 2))).fun_pow 2).div_const 2).const_add ((π ^ 2 * X ^ 2 / (4 * L ^ 2)) ^ 2)).const_mul (Y * A * L / 2)
  rw [hder.deriv]
  grind

/-- At the axial amplitude b = πX²/(16L), the stretching energy Uₛ equals π⁴YAX⁴/(32L³). -/
theorem stretching_energy_at_relaxed_axial_amplitude (L X Y A : ℝ) (hL : 0 < L) (hX : 0 < X) (hY : 0 < Y) (hA : 0 < A) :
    Y * A * L / 2 * ((π ^ 2 * X ^ 2 / (4 * L ^ 2)) ^ 2 + (4 * π * (π * X ^ 2 / (16 * L)) / L - π ^ 2 * X ^ 2 / (4 * L ^ 2)) ^ 2 / 2) = π ^ 4 * Y * A * X ^ 4 / (32 * L ^ 3) := by
  field_simp
  ring

/-- The stretching energy (YAL/2)(X²S/(2L))² of the uniformly strained rod has derivative k₃X³ with respect to X, where k₃ = YAS²/(2L). -/
theorem uniform_strain_stretching_force_is_cubic (L X Y A S : ℝ) (hL : 0 < L) (hX : 0 < X) (hY : 0 < Y) (hA : 0 < A) (hS : 0 < S) :
    deriv (fun X ↦ Y * A * L / 2 * (X ^ 2 * S / (2 * L)) ^ 2) X = Y * A * S ^ 2 * X ^ 3 / (2 * L) := by
  have hder : HasDerivAt (fun X ↦ Y * A * L / 2 * (X ^ 2 * S / (2 * L)) ^ 2) _ X :=
    (((((hasDerivAt_id' _).fun_pow 2).mul_const S).div_const (2 * L)).fun_pow 2).const_mul (Y * A * L / 2)
  rw [hder.deriv]
  grind

/-- For the load amplitude p0 = 8π⁴YJX/L⁴ + π⁴YAX³/(2L⁴), the force p0·L/4 equals k₁X + k₃X³, with k₁ = 2π⁴YJ/L³ and k₃ = π⁴YA/(8L³). -/
theorem conjugate_force_of_cosine_load (L X Y A J p0 : ℝ) (hL : 0 < L) (hX : 0 < X) (hY : 0 < Y) (hA : 0 < A) (hJ : 0 < J)
    (ep0 : p0 = 8 * π ^ 4 * Y * J * X / L ^ 4 + π ^ 4 * Y * A * X ^ 3 / (2 * L ^ 4)) :
    p0 * L / 4 = 2 * π ^ 4 * Y * J * X / L ^ 3 + π ^ 4 * Y * A * X ^ 3 / (8 * L ^ 3) := by
  subst ep0
  field_simp
  ring

end LinearAndCubicStiffnessOfA
